import Mathlib

/-!
# Dyson–Maleev bosons and the Hartree–Fock spin-wave stiffness of a Heisenberg ferromagnet

A Heisenberg ferromagnet (spin s, exchange J > 0, cubic lattice, z nearest neighbours) is written in Dyson–Maleev bosons: S⁻ = √(2s) b†, S⁺ = √(2s)(1 − b†b/(2s)) b, Sᶻ = s − b†b. The Hartree–Fock approximation assumes independent thermal modes with cubically symmetric occupations n_q. The factor γ_q is the mean of exp(iq·δ) over the neighbour vectors δ.

The variable n is a site's boson number, v = ⟨bᵢ†bᵢ⟩ is its thermal mean, and gg = ⟨bᵢ†bⱼ⟩ for neighbours i, j. In the energy derivative, u is the number of sites and y = Σ_q (1 − γ_q) n_q. In the quartic correction, u is the nearest-neighbour distance and y is the large argument of G(y), the Brillouin-zone average of exp(−y(1 − γ_q)), from which the low-temperature expansion of the spin-wave stiffness follows.
-/

open Real

namespace DysonMaleevBosonsAndTheHartree

/-- On a state with n bosons, the value (2s − n)(n + 1) of S⁺S⁻ minus the value (2s − n + 1)n of S⁻S⁺ equals 2(s − n), the value of 2Sᶻ. -/
theorem dyson_maleev_commutator_eigenvalue (s n : ℝ) (hs : 0 < s) (hn : 0 < n) :
    (2 * s - n) * (n + 1) - (2 * s - n + 1) * n = 2 * (s - n) := by
  ring

/-- The Hartree–Fock expression for the neighbour correlation ⟨Sᵢ·Sⱼ⟩, made of the constant, the quadratic term and the Wick-contracted quartic term, equals the perfect square (s − (v − gg))². -/
theorem hartree_fock_bond_correlation_is_square (s v gg : ℝ) (hs : 0 < s) (hv : 0 < v) (hgg : 0 < gg) :
    s ^ 2 - 2 * s * (v - gg) - (4 * v * gg - 2 * v ^ 2 - 2 * gg ^ 2) / 2 = (s - (v - gg)) ^ 2 := by
  ring

/-- The Hartree–Fock energy in units of zJ, −(u/2)(s − y/u)², has derivative s(1 − y/(us)) with respect to the weighted magnon number y. This is s times the factor that renormalises the magnon energies. -/
theorem energy_derivative_eq_spin_mul_renormalisation_factor (s y u : ℝ) (hs : 0 < s) (hy : 0 < y) (hu : 0 < u) :
    deriv (fun y ↦ (-(u / 2)) * (s - y / u) ^ 2) y = s * (1 - y / (u * s)) := by
  have hder : HasDerivAt (fun y ↦ (-(u / 2)) * (s - y / u) ^ 2) _ y :=
    ((((hasDerivAt_id' _).div_const u).const_sub s).fun_pow 2).const_mul (-(u / 2))
  rw [hder.deriv]
  grind

/-- The relative correction to G(y) from the quartic term of the dispersion, written as the angle-averaged coefficient yu⁴/(24·5) times the Gaussian mean (15/4)(6/(yu²))² of q⁴, equals 9/(8y). -/
theorem quartic_dispersion_relative_correction (y u : ℝ) (hy : 0 < y) (hu : 0 < u) :
    y * u ^ 4 / (24 * 5) * (15 / 4) * (6 / (y * u ^ 2)) ^ 2 = 9 / (8 * y) := by
  field_simp
  ring

end DysonMaleevBosonsAndTheHartree
